import Mathlib

/-!
# The electrified disc and the spreading resistance of a circular contact

A thin conducting disc of radius a is held at potential U relative to infinity. The cylindrical coordinates r, z about its centre are written in oblate spheroidal coordinates xi, eta as r = a√((1 + xi²)(1 − eta²)) and z = a·xi·eta. On the disc, w = r/a. In vacuum, of permittivity es, the charge density of both faces together is 4·es·U/(πa√(1 − w²)) and the total charge is Q = 8·es·a·U. Alternatively, the disc is an equipotential contact carrying a steady current into an ohmic half-space of uniform resistivity rs, with the remaining surface insulating and the return electrode at infinity. The current entering within radius w·a is then 4aU(1 − √(1 − w²))/rs. These expressions for charge and current come from solving Laplace's equation and are taken as given; the theorems are algebraic steps.
-/

open Real

namespace TheElectrifiedDiscAndTheSpreading

/-- In oblate spheroidal coordinates, the squared distance r² + z² from the centre of the disc equals a²(1 + xi² − eta²). -/
theorem distance_squared_in_oblate_spheroidal_coordinates (a xi eta : ℝ) (ha : 0 < a) (hxi : 0 < xi) (heta : 0 < eta) :
    a ^ 2 * (1 + xi ^ 2) * (1 - eta ^ 2) + (a * xi * eta) ^ 2 = a ^ 2 * (1 + xi ^ 2 - eta ^ 2) := by
  ring

/-- With Q = 8·es·a·U and 0 < w < 1, the expression Q/(2πa²√(1 − w²)) equals the charge density 4·es·U/(πa√(1 − w²)) of the disc. -/
theorem disc_charge_density_in_terms_of_total_charge (a U es w : ℝ) (ha : 0 < a) (hU : 0 < U) (hes : 0 < es) (hw : 0 < w)
    (hne : 2 * π * a * a * √(1 - w ^ 2) ≠ 0) (hne1 : π * a * √(1 - w ^ 2) ≠ 0) :
    8 * es * a * U / (2 * π * a * a * √(1 - w ^ 2)) = 4 * es * U / (π * a * √(1 - w ^ 2)) := by
  field_simp
  ring

/-- The voltage U divided by the total current, taken as the difference of 4aU(1 − √(1 − w²))/rs between the rim w = 1 and the centre w = 0, equals the spreading resistance rs/(4a). -/
theorem voltage_over_contact_current_eq_spreading_resistance (a U rs : ℝ) (ha : 0 < a) (hU : 0 < U) (hrs : 0 < rs)
    (hne : 4 * a * U * (1 - √(1 - 1 ^ 2)) / rs - 4 * a * U * (1 - √(1 - 0 ^ 2)) / rs ≠ 0) :
    U / (4 * a * U * (1 - √(1 - 1 ^ 2)) / rs - 4 * a * U * (1 - √(1 - 0 ^ 2)) / rs) = rs / (4 * a) := by
  field_simp
  ring

end TheElectrifiedDiscAndTheSpreading
